import Mathlib

/-!
# Thermophoretic levitation of a small sphere in a dilute gas

A sphere at rest, small against the mean free path and far from walls, is pushed upward in a dilute monatomic gas at rest whose temperature falls with height. Molecules reflect specularly from it. Each collision in the gas restores the local Maxwell distribution, and first order in the gradient is kept.

The gas has molecular mass m, temperature T, uniform pressure p, mean molecular speed cs, mean time between collisions tau (the same for all speeds), mean free path ls = cs·tau and thermal conductivity kap. kb is the Boltzmann constant. With height z, dT/dz = −G. q is the upward heat flux. The sphere has radius Rs and density rho; gg is the gravitational acceleration, and ds is the levitation diameter. The number density times the mean of v³ is 4·p·cs/m, and times the mean of v⁴ it is 15·p·kb·T/m², where v is the molecular speed.
-/

open Real

namespace ThermophoreticLevitationOfASmallSphere

/-- At uniform pressure, the upward force −(π·Rs²·m·tau/3)·d(4·p·cs/m)/dz equals (2π/3)·Rs²·p·tau·cs·G/T. -/
theorem thermophoretic_force_from_third_speed_moment (tau m kb T p G Rs cs : ℝ) (htau : 0 < tau) (hm : 0 < m) (hkb : 0 < kb) (hT : 0 < T)
    (hp : 0 < p) (hG : 0 < G) (hRs : 0 < Rs) (ecs : cs = √(8 * kb * T / (π * m))) :
    (-π) * Rs ^ 2 * m * tau / 3 * deriv (fun T ↦ 4 * p * √(8 * kb * T / (π * m)) / m) T * (-G) = 2 * π / 3 * Rs ^ 2 * p * tau * cs * G / T := by
  subst ecs
  have hder : HasDerivAt (fun T ↦ 4 * p * √(8 * kb * T / (π * m)) / m) _ T :=
    (((((hasDerivAt_id' _).const_mul (8 * kb)).div_const (π * m)).sqrt (by positivity)).const_mul (4 * p)).div_const m
  rw [hder.deriv]
  grind

/-- At uniform pressure, the heat flux −(m·tau/6)·d(15·p·kb·T/m²)/dz equals G times the conductivity 5·kb·p·tau/(2·m). -/
theorem heat_flux_from_fourth_speed_moment (tau m kb T p G : ℝ) (htau : 0 < tau) (hm : 0 < m) (hkb : 0 < kb) (hT : 0 < T)
    (hp : 0 < p) (hG : 0 < G) :
    (-m) * tau / 6 * deriv (fun T ↦ 15 * p * kb * T / m ^ 2) T * (-G) = 5 * kb * p * tau / (2 * m) * G := by
  have hder : HasDerivAt (fun T ↦ 15 * p * kb * T / m ^ 2) _ T :=
    ((hasDerivAt_id' _).const_mul (15 * p * kb)).div_const (m ^ 2)
  rw [hder.deriv]
  field_simp
  ring

/-- With 2·m·kap/(5·kb) in place of p·tau, the upward force becomes 32·Rs²·kap·G/(15·cs). -/
theorem thermophoretic_force_in_terms_of_conductivity (m kb T kap G Rs cs : ℝ) (hm : 0 < m) (hkb : 0 < kb) (hT : 0 < T) (hkap : 0 < kap)
    (hG : 0 < G) (hRs : 0 < Rs) (ecs : cs = √(8 * kb * T / (π * m))) :
    2 * π / 3 * Rs ^ 2 * (2 * m * kap / (5 * kb)) * cs * G / T = 32 * Rs ^ 2 * kap * G / (15 * cs) := by
  subst ecs
  grind

/-- For a sphere of diameter ds = 16·kap·G/(5π·cs·rho·gg), the thermophoretic force equals the weight. -/
theorem force_equals_weight_at_levitation_diameter (m kb T kap G rho gg cs ds : ℝ) (hm : 0 < m) (hkb : 0 < kb) (hT : 0 < T) (hkap : 0 < kap)
    (hG : 0 < G) (hrho : 0 < rho) (hgg : 0 < gg) (ecs : cs = √(8 * kb * T / (π * m)))
    (eds : ds = 16 * kap * G / (5 * π * cs * rho * gg)) :
    32 * (ds / 2) ^ 2 * kap * G / (15 * cs) = π / 6 * ds ^ 3 * rho * gg := by
  subst eds ecs
  field_simp
  ring

/-- With the collision time expressed as 2·m·kap/(5·kb·p), the mean free path is 16·kap·T/(5π·cs·p). -/
theorem mean_free_path_in_terms_of_conductivity (m kb T p kap cs ls : ℝ) (hm : 0 < m) (hkb : 0 < kb) (hT : 0 < T) (hp : 0 < p)
    (hkap : 0 < kap) (ecs : cs = √(8 * kb * T / (π * m)))
    (els : ls = cs * 2 * m * kap / (5 * kb * p)) :
    ls = 16 * kap * T / (5 * π * cs * p) := by
  subst els ecs
  grind

/-- If the heat flux q is the same at all heights, the derivative of the levitation diameter 16·q/(5π·cs·rho·gg) with respect to height is that diameter times G/(2·T). -/
theorem levitation_diameter_gradient_at_fixed_heat_flux (m kb T G rho gg q cs : ℝ) (hm : 0 < m) (hkb : 0 < kb) (hT : 0 < T) (hG : 0 < G)
    (hrho : 0 < rho) (hgg : 0 < gg) (hq : 0 < q) (ecs : cs = √(8 * kb * T / (π * m))) :
    deriv (fun T ↦ 16 * q / (5 * π * √(8 * kb * T / (π * m)) * rho * gg)) T * (-G) = 16 * q / (5 * π * cs * rho * gg) * G / (2 * T) := by
  subst ecs
  have hder : HasDerivAt (fun T ↦ 16 * q / (5 * π * √(8 * kb * T / (π * m)) * rho * gg)) _ T :=
    (hasDerivAt_const _ (16 * q)).fun_div (((((((hasDerivAt_id' _).const_mul (8 * kb)).div_const (π * m)).sqrt (by positivity)).const_mul (5 * π)).mul_const rho).mul_const gg) (by positivity)
  rw [hder.deriv]
  grind

end ThermophoreticLevitationOfASmallSphere
